import Mathlib

/-!
# Filler loading and thermal resistance of a paste under a die

A filled heat-conducting paste is squeezed between a die and a heat spreader, modelled as rigid parallel discs, until its yield stress τ_y stops the flow. At fixed disc radius, pressure and contact resistances, the thermal resistance is then a constant plus a term proportional to τ_y/k, where k is the conductivity of the paste.

The filler volume fraction is x. The model takes k = k_m(1 + 2x)/(1 − x), Maxwell's formula for particles that conduct far better than the matrix, and τ_y = τ₀(1 − x/fm)^(−n), with 0 ≤ x < fm < 1. Here k_m and τ₀ belong to the unfilled matrix, fm is the filler fraction at which the modelled yield stress diverges, and n is the positive exponent. Hence d(ln τ_y)/dx = n/(fm − x) and d(ln k)/dx = 3/((1 − x)(1 + 2x)). The resistance rises with x where their difference is positive and falls where it is negative.
-/

open Real

namespace FillerLoadingAndThermalResistanceOf

/-- The logarithmic derivative of the yield stress minus that of the conductivity, both in their model forms, equals a single fraction with numerator n(1 − x)(1 + 2x) − 3(fm − x). -/
theorem yield_stress_log_deriv_sub_conductivity_log_deriv (x fm n : ℝ) (hx : 0 < x) (hfm : 0 < fm) (hn : 0 < n) (hne : fm - x ≠ 0)
    (hne1 : (1 - x) * (1 + 2 * x) ≠ 0) (hne2 : (1 - x) * (1 + 2 * x) * (fm - x) ≠ 0) :
    n / (fm - x) - 3 / ((1 - x) * (1 + 2 * x)) = (n * (1 - x) * (1 + 2 * x) - 3 * (fm - x)) / ((1 - x) * (1 + 2 * x) * (fm - x)) := by
  grind

/-- The negative of the numerator of the growth-rate difference, 3(fm − x) − n(1 − x)(1 + 2x), expands to a quadratic in the filler fraction x. -/
theorem neg_growth_difference_numerator_eq_quadratic (x fm n : ℝ) (hx : 0 < x) (hfm : 0 < fm) (hn : 0 < n) :
    3 * (fm - x) - n * (1 - x) * (1 + 2 * x) = 2 * n * x ^ 2 - (n + 3) * x + 3 * fm - n := by
  ring

end FillerLoadingAndThermalResistanceOf
